import Mathlib

/-!
# Spin-pairing energy of an lᴺ shell: algebraic steps for the centres of gravity of the spins

Ne electrons occupy one open shell of n = 2l+1 orbitals with a common radial function; their Coulomb repulsion is taken to first order, without spin–orbit coupling. Averaged over U(n), the pair repulsion becomes agen + bgen·T, where T exchanges two electrons' orbitals and bgen is the spin-pairing parameter. The centre of gravity of the terms with total spin S (written Sp) is then, up to a constant, agen·Ne(Ne−1)/2 + bgen·[Ne − Ne²/4 − S(S+1)]. meangen is the average of S(S+1) over all states of the configuration. F0 is the Slater integral F⁰, and Xs = Σ wₖFᵏ over k = 2, 4, …, 2l, with wₖ the squared 3j symbol (l k l; 0 0 0). For the d shell, G0, G2, G4 are the Slater integrals F⁰, F², F⁴, and As, Bs, Cs the Racah parameters A, B, C.
-/

open Real

namespace SpinPairingEnergyOfAnL

/-- The spin-independent contributions to the orbital exchange summed over all electron pairs, −Ne(Ne−1)/4 and 3Ne/4, add up to Ne − Ne²/4. -/
theorem exchange_sum_spin_independent_part (Ne : ℝ) (hNe : 0 < Ne) :
    (-Ne) * (Ne - 1) / 4 + 3 * Ne / 4 = Ne - Ne ^ 2 / 4 := by
  ring

/-- The expression (3n/2)·[Ne/(2n) − Ne(Ne−1)/(2n(2n−1))], which is three times the mean squared spin projection over all determinants, equals the closed form 3Ne(2n−Ne)/(4(2n−1)) for the average of S(S+1). -/
theorem mean_spin_squared_closed_form (n Ne meangen : ℝ) (hn : 0 < n) (hNe : 0 < Ne) (hne : 4 * (2 * n - 1) ≠ 0)
    (hne1 : 2 * n * (2 * n - 1) ≠ 0)
    (emeangen : meangen = 3 * Ne * (2 * n - Ne) / (4 * (2 * n - 1))) :
    3 * n / 2 * (Ne / (2 * n) - Ne * (Ne - 1) / (2 * n * (2 * n - 1))) = meangen := by
  subst emeangen
  grind

/-- With the average of S(S+1) equal to 3Ne(2n−Ne)/(4(2n−1)), the mean orbital exchange sum Ne − Ne²/4 − meangen equals the number of pairs Ne(Ne−1)/2 times −(n−2)/(2n−1). -/
theorem mean_exchange_sum_factorised (n Ne meangen : ℝ) (hn : 0 < n) (hNe : 0 < Ne) (hne : 4 * (2 * n - 1) ≠ 0)
    (hne1 : 2 * n - 1 ≠ 0) (emeangen : meangen = 3 * Ne * (2 * n - Ne) / (4 * (2 * n - 1))) :
    Ne - Ne ^ 2 / 4 - meangen = (-Ne) * (Ne - 1) / 2 * (n - 2) / (2 * n - 1) := by
  subst emeangen
  field_simp
  ring

/-- The fractions 1/n and (n−2)/(2n−1), which multiply −bgen in the average repulsion per pair, add up to (n²−1)/(n(2n−1)). -/
theorem pairing_coefficients_in_average_combine (n : ℝ) (hn : 0 < n) (hne : 2 * n - 1 ≠ 0) (hne1 : n * (2 * n - 1) ≠ 0) :
    1 / n + (n - 2) / (2 * n - 1) = (n ^ 2 - 1) / (n * (2 * n - 1)) := by
  grind

/-- With bgen = n²·Xs/(n²−1), agen = F0 − bgen/n and the closed form of meangen, the configuration average of the repulsion, agen·Ne(Ne−1)/2 + bgen·(Ne − Ne²/4 − meangen), equals the number of pairs times F0 − n·Xs/(2n−1). -/
theorem average_repulsion_in_slater_integrals (n Ne F0 Xs bgen agen meangen : ℝ) (hn : 0 < n) (hNe : 0 < Ne) (hF0 : 0 < F0)
    (hXs : 0 < Xs) (hne : n ^ 2 - 1 ≠ 0) (hne1 : 4 * (2 * n - 1) ≠ 0) (hne2 : 2 * n - 1 ≠ 0)
    (ebgen : bgen = n ^ 2 * Xs / (n ^ 2 - 1)) (eagen : agen = F0 - bgen / n)
    (emeangen : meangen = 3 * Ne * (2 * n - Ne) / (4 * (2 * n - 1))) :
    Ne * (Ne - 1) / 2 * agen + bgen * (Ne - Ne ^ 2 / 4 - meangen) = Ne * (Ne - 1) / 2 * (F0 - n * Xs / (2 * n - 1)) := by
  subst emeangen eagen ebgen
  field_simp
  ring

/-- The values of the squared total spin for spins S and S−1 differ by S(S+1) − (S−1)S = 2S. This is the factor multiplying the spin-pairing parameter in the interval between their centres of gravity. -/
theorem interval_rule_spin_factor (Sp : ℝ) (hSp : 0 < Sp) :
    Sp * (Sp + 1) - (Sp - 1) * Sp = 2 * Sp := by
  ring

end SpinPairingEnergyOfAnL
